import Mathlib

/-!
# The Hubbard chain at large U: slopes of the Bethe phase and of the charge band

N electrons occupy a ring of L sites with spacing a, nearest-neighbour hopping t > 0 and on-site repulsion U ≫ t. The density N/L, written nn, lies between 0 and 1. At leading order in t/U the wavefunction factorises into a Heisenberg spin chain and spinless fermions carrying the charge.

In the Bethe ansatz, x denotes a real, rescaled, dimensionless spin rapidity. Its phase q(x) = π − 2 arctan x satisfies exp(iq) = (x + i)/(x − i). The slope of q enters the expansion of the Lieb–Wu equations in t/U.

A spinless fermion with wave number k, in units of 1/a, has energy −2 cos k, in units of t. For L → ∞ the ground state fills |k| < π·nn. The slope of the band at k = π·nn gives the charge velocity in units of ta/ħ.
-/

open Real

namespace TheHubbardChainAtLargeU

/-- At a positive spin rapidity x, the derivative of the phase π − 2 arctan x with respect to x is −2/(1 + x²). -/
theorem bethe_phase_derivative (x : ℝ) (hx : 0 < x) :
    deriv (fun x ↦ π - 2 * arctan x) x = (-2) / (1 + x ^ 2) := by
  have hder : HasDerivAt (fun x ↦ π - 2 * arctan x) _ x :=
    ((hasDerivAt_id' _).arctan.const_mul 2).const_sub π
  rw [hder.deriv]
  ring

/-- For positive density nn, the derivative of the spinless-fermion band energy −2 cos k (in units of t) with respect to k, taken at the Fermi point k = π·nn, is 2 sin(π·nn). -/
theorem charge_band_slope_at_fermi_point (nn : ℝ) (hnn : 0 < nn) :
    deriv (fun k ↦ (-2) * cos k) (π * nn) = 2 * sin (π * nn) := by
  have hder : HasDerivAt (fun k ↦ (-2) * cos k) _ (π * nn) :=
    (hasDerivAt_id' _).cos.const_mul (-2)
  rw [hder.deriv]
  ring

end TheHubbardChainAtLargeU
